import Mathlib

/-!
# Competitive statistical branching of O(¹D) + HD through a well with one entrance and two exits

O(¹D) + HD forms a complex HOD* whose entrance and irreversible OH and OD exits have Ni, Na and Nb open channels, respectively. Reactants are thermal, bottlenecks are passed without recrossing, and the complex's states within an energy shell are equally occupied (deep well). fR is the reactant occupation per state, tt time, and r Planck's constant times the complex's density of states. An exit's effective count is the channel count passing its steady flux at occupation fR. A repeated-passage variant replaces equal occupation by random crossings of a mid-well surface with Nw channels.

For two shells, ta, tb are each shell's normalised Boltzmann weight times its total channel count; ua, ub the probabilities of returning to reactants; va, vb those of leaving through one chosen exit. Rate constants, in a common unit, are collision-free or canonical (collisions keep the shells' occupations in the Boltzmann ratio).
-/

open Real

namespace CompetitiveStatisticalBranchingOfOD

/-- With N = Ni + Na + Nb and constant fR, the occupation f = fR·(Ni/N)·(1 − exp(−N·tt/r)) satisfies the one-shell balance r·df/dtt = Ni·fR − N·f: gain through the entrance minus loss through all three bottlenecks. -/
theorem well_occupation_solves_balance_equation (Ni Na Nb r tt fR : ℝ) (hNi : 0 < Ni) (hNa : 0 < Na) (hNb : 0 < Nb) (hr : 0 < r)
    (htt : 0 < tt) (hfR : 0 < fR) :
    r * deriv (fun tt ↦ fR * Ni / (Ni + Na + Nb) * (1 - exp ((-(Ni + Na + Nb)) * tt / r))) tt = Ni * fR - (Ni + Na + Nb) * (fR * Ni / (Ni + Na + Nb) * (1 - exp ((-(Ni + Na + Nb)) * tt / r))) := by
  have hder : HasDerivAt (fun tt ↦ fR * Ni / (Ni + Na + Nb) * (1 - exp ((-(Ni + Na + Nb)) * tt / r))) _ tt :=
    ((((hasDerivAt_id' _).const_mul (-(Ni + Na + Nb))).div_const r).exp.const_sub 1).const_mul (fR * Ni / (Ni + Na + Nb))
  rw [hder.deriv]
  field_simp
  ring

/-- The deep-well effective counts Ni·Na/(Ni + Na + Nb) for OH and Ni·Nb/(Ni + Na + Nb) for OD add up to a total whose reciprocal is 1/Ni + 1/(Na + Nb). -/
theorem reciprocal_total_effective_count (Ni Na Nb : ℝ) (hNi : 0 < Ni) (hNa : 0 < Na) (hNb : 0 < Nb) :
    1 / (Ni * Na / (Ni + Na + Nb) + Ni * Nb / (Ni + Na + Nb)) = 1 / Ni + 1 / (Na + Nb) := by
  field_simp
  ring

/-- With q = (1 − (Na + Nb)/Nw)·(1 − Ni/Nw) the probability of surviving one round trip in the well, the repeated-passage effective count for OH, Ni·(Na/Nw)/(1 − q), equals Ni·Na/(Ni + Na + Nb − Ni·(Na + Nb)/Nw), provided the denominators are nonzero. -/
theorem repeated_passage_effective_count_simplified (Ni Na Nb Nw : ℝ) (hNi : 0 < Ni) (hNa : 0 < Na) (hNb : 0 < Nb) (hNw : 0 < Nw)
    (hne : 1 - (1 - (Na + Nb) / Nw) * (1 - Ni / Nw) ≠ 0)
    (hne1 : Ni + Na + Nb - Ni * (Na + Nb) / Nw ≠ 0) :
    Ni * (Na / Nw) / (1 - (1 - (Na + Nb) / Nw) * (1 - Ni / Nw)) = Ni * Na / (Ni + Na + Nb - Ni * (Na + Nb) / Nw) := by
  field_simp
  ring

/-- Provided the denominators are nonzero, the repeated-passage effective count for OH equals the deep-well count Ni·Na/(Ni + Na + Nb) divided by 1 − Neff/Nw. Here Neff = Ni·(Na + Nb)/(Ni + Na + Nb) is the total deep-well effective count. -/
theorem repeated_passage_count_as_corrected_deep_well_count (Ni Na Nb Nw : ℝ) (hNi : 0 < Ni) (hNa : 0 < Na) (hNb : 0 < Nb) (hNw : 0 < Nw)
    (hne : Ni + Na + Nb - Ni * (Na + Nb) / Nw ≠ 0)
    (hne1 : 1 - Ni * (Na + Nb) / ((Ni + Na + Nb) * Nw) ≠ 0) :
    Ni * Na / (Ni + Na + Nb - Ni * (Na + Nb) / Nw) = Ni * Na / (Ni + Na + Nb) / (1 - Ni * (Na + Nb) / ((Ni + Na + Nb) * Nw)) := by
  field_simp

/-- The first shell's return probability ua minus the mean of ua and ub, weighted by ta and tb, equals g*·(ua − ub)/ta, where g* = ta·tb/(ta + tb). -/
theorem first_shell_return_probability_minus_mean (ta tb ua ub : ℝ) (hta : 0 < ta) (htb : 0 < tb) (hua : 0 < ua) (hub : 0 < ub) :
    ua - (ta * ua + tb * ub) / (ta + tb) = ta * tb / (ta + tb) * (ua - ub) / ta := by
  field_simp
  ring

/-- The second shell's return probability ub minus the mean of ua and ub, weighted by ta and tb, equals −g*·(ua − ub)/tb, where g* = ta·tb/(ta + tb). -/
theorem second_shell_return_probability_minus_mean (ta tb ua ub : ℝ) (hta : 0 < ta) (htb : 0 < tb) (hua : 0 < ua) (hub : 0 < ub) :
    ub - (ta * ua + tb * ub) / (ta + tb) = (-(ta * tb / (ta + tb))) * (ua - ub) / tb := by
  field_simp
  ring

/-- For the chosen exit in the two-shell model, the canonical rate constant (ta·ua + tb·ub)·(ta·va + tb·vb)/(ta + tb) minus the collision-free rate constant ta·ua·va + tb·ub·vb equals −g*·(ua − ub)·(va − vb), where g* = ta·tb/(ta + tb). -/
theorem canonical_minus_collision_free_rate_constant (ta tb ua ub va vb : ℝ) (hta : 0 < ta) (htb : 0 < tb) (hua : 0 < ua) (hub : 0 < ub)
    (hva : 0 < va) (hvb : 0 < vb) :
    (ta * ua + tb * ub) * (ta * va + tb * vb) / (ta + tb) - (ta * ua * va + tb * ub * vb) = (-(ta * tb / (ta + tb))) * (ua - ub) * (va - vb) := by
  field_simp
  ring

end CompetitiveStatisticalBranchingOfOD
